import Mathlib

/-!
# Resistance-weighted oxygen balance in a cell model of ZnO repair through an SiO₂ cap

Oxygen passes through an SiO₂ cap, which neither stores nor consumes it, and diffuses with constant coefficient Ds into a ZnO film divided into cells of width hs. It removes vacancies instantly and irreversibly, so cells are repaired in order. The first unfinished cell has zero mobile oxygen density and passes no flux onward.

Cq is the mobile density in equilibrium with the gas, and ks is the cap's permeability divided by its thickness. The mobile densities at the centres of repaired cells 1 and 2 are ca and cb. All these quantities are positive.

The resistance (density drop per flux) from the gas to centre j is Rⱼ = 1/ks + (j − 1/2)·hs/Ds. The flux into cell 1 is (Cq − ca)/R₁; between neighbouring cells it is Ds/hs times their density difference. Fluxes need not be steady. A cell's net inflow is its incoming minus its outgoing flux.
-/

open Real

namespace ResistanceWeightedOxygenBalanceInA

/-- With cell 1 repaired and cell 2 the first unfinished cell, the net inflows of the two cells, weighted by R₁ and R₂, sum to the equilibrium density Cq. -/
theorem resistance_weighted_net_inflows_two_cells_eq_equilibrium_density (ks Ds hs Cq ca : ℝ) (hks : 0 < ks) (hDs : 0 < Ds) (hhs : 0 < hs) (hCq : 0 < Cq)
    (hca : 0 < ca) :
    (1 / ks + hs / (2 * Ds)) * ((Cq - ca) / (1 / ks + hs / (2 * Ds)) - Ds * ca / hs) + (1 / ks + 3 * hs / (2 * Ds)) * Ds * ca / hs = Cq := by
  field_simp
  ring

/-- With cells 1 and 2 repaired and cell 3 the first unfinished cell, the net inflows of the three cells, weighted by R₁, R₂ and R₃, sum to the equilibrium density Cq. -/
theorem resistance_weighted_net_inflows_three_cells_eq_equilibrium_density (ks Ds hs Cq ca cb : ℝ) (hks : 0 < ks) (hDs : 0 < Ds) (hhs : 0 < hs) (hCq : 0 < Cq)
    (hca : 0 < ca) (hcb : 0 < cb) :
    (1 / ks + hs / (2 * Ds)) * ((Cq - ca) / (1 / ks + hs / (2 * Ds)) - Ds * (ca - cb) / hs) + (1 / ks + 3 * hs / (2 * Ds)) * (Ds * (ca - cb) / hs - Ds * cb / hs) + (1 / ks + 5 * hs / (2 * Ds)) * Ds * cb / hs = Cq := by
  field_simp
  ring

end ResistanceWeightedOxygenBalanceInA
